import Mathlib

/-!
# Algebraic identities for the phase-averaged transmittance of two and three lossless reflectors

Light passes at normal incidence through lossless reflectors in series, such as the entrance face, empty gap and exit face of a bonded silicon wafer pair. The symbols r1, r2, r3 are the ratios R/T of reflectance R to transmittance T = 1 − R of the first, second and third reflector, assumed positive.

With round-trip phase φ between them, the first two reflectors transmit the fraction 1/(A − B cos φ), where A = 1 + r1 + r2 + 2·r1·r2 and B = 2√(r1·r2·(1 + r1)(1 + r2)). Adding the third and averaging uniformly over the second round-trip phase, at fixed φ, gives 1/(A + r3 − B cos φ). Uniform averaging over φ turns these transmittances into 1/√(A² − B²) and 1/√((A + r3)² − B²). These formulas are taken as given; the theorems simplify the radicands.
-/

open Real

namespace AlgebraicIdentitiesForThePhaseAveraged

/-- The radicand A² − B² in the phase-averaged transmittance of two lossless reflectors equals (1 + r1 + r2)². -/
theorem two_reflector_radicand_eq_square (r1 r2 : ℝ) (hr1 : 0 < r1) (hr2 : 0 < r2) :
    (1 + r1 + r2 + 2 * r1 * r2) ^ 2 - 4 * r1 * r2 * (1 + r1) * (1 + r2) = (1 + r1 + r2) ^ 2 := by
  ring

/-- The radicand (A + r3)² − B² in the phase-averaged transmittance of three lossless reflectors equals (1 + r1 + r2 + r3)² + 4·r1·r2·r3. -/
theorem three_reflector_radicand_eq_square_add_product (r1 r2 r3 : ℝ) (hr1 : 0 < r1) (hr2 : 0 < r2) (hr3 : 0 < r3) :
    (1 + r1 + r2 + 2 * r1 * r2 + r3) ^ 2 - 4 * r1 * r2 * (1 + r1) * (1 + r2) = (1 + r1 + r2 + r3) ^ 2 + 4 * r1 * r2 * r3 := by
  ring

end AlgebraicIdentitiesForThePhaseAveraged
